import Mathlib

/-!
# Batch size and waiting time at a single-tube furnace

Lots arrive at a furnace with one tube at the mean rate r and are collected into batches of k lots, with k treated as a real number. Batches are served in order of arrival, each with the mean process time t. The utilisation is r·t/k, and a steady state requires k > r·t. Sv is the sum of the squared variations (variance over squared mean) of the gaps between batch arrivals and of the process time; t and Sv do not depend on k. Qs is the mean queue time of a finished batch, taken from Kingman's formula. Ws is the mean waiting time of a lot, batch forming plus queue, and Ls the mean number of waiting lots. y is the ratio of idle to busy time of the tube. The optimum batch size is r·t·(1 + √Sv); f is the factor by which √Sv is misjudged when setting it.
-/

open Real

namespace BatchSizeAndWaitingTimeAt

/-- Kingman's formula with the utilisation r·t/k gives the mean queue time Sv·r·t²/(2(k − r·t)). -/
theorem queue_time_eq_function_of_batch_size (r t Sv k Qs : ℝ) (hr : 0 < r) (ht : 0 < t) (hSv : 0 < Sv) (hk : 0 < k)
    (hne : 1 - r * t / k ≠ 0) (hne1 : 2 * (k - r * t) ≠ 0)
    (eQs : Qs = Sv / 2 * (r * t / k) / (1 - r * t / k) * t) :
    Qs = Sv * r * t ^ 2 / (2 * (k - r * t)) := by
  subst eQs
  field_simp

/-- The derivative of the mean waiting time of a lot with respect to the batch size k is 1/(2r) − Sv·r·t²/(2(k − r·t)²). -/
theorem deriv_waiting_time_wrt_batch_size (r t Sv k : ℝ) (hr : 0 < r) (ht : 0 < t) (hSv : 0 < Sv) (hk : 0 < k)
    (hne : 2 * (k - r * t) ≠ 0) (hne1 : 2 * (k - r * t) ^ 2 ≠ 0) :
    deriv (fun k ↦ (k - 1) / (2 * r) + Sv * r * t ^ 2 / (2 * (k - r * t))) k = 1 / (2 * r) - Sv * r * t ^ 2 / (2 * (k - r * t) ^ 2) := by
  have hder : HasDerivAt (fun k ↦ (k - 1) / (2 * r) + Sv * r * t ^ 2 / (2 * (k - r * t))) _ k :=
    (((hasDerivAt_id' _).sub_const 1).div_const (2 * r)).fun_add ((hasDerivAt_const _ (Sv * r * t ^ 2)).fun_div (((hasDerivAt_id' _).sub_const (r * t)).const_mul 2) hne)
  rw [hder.deriv]
  field_simp
  ring

/-- At the batch size r·t·(1 + √Sv), the mean waiting time of a lot is t·(1/2 + √Sv) − 1/(2r). -/
theorem waiting_time_at_optimum_batch_size (r t Sv : ℝ) (hr : 0 < r) (ht : 0 < t) (hSv : 0 < Sv)
    (hne : 2 * (r * t * (1 + √Sv) - r * t) ≠ 0) :
    (r * t * (1 + √Sv) - 1) / (2 * r) + Sv * r * t ^ 2 / (2 * (r * t * (1 + √Sv) - r * t)) = t * (1 / 2 + √Sv) - 1 / (2 * r) := by
  grind

/-- For the batch size r·t·(1 + y), the mean number of waiting lots, in the unfinished batch and in the queue, is r·t·(1/2 + √Sv) − 1/2 plus the term r·t·(y − √Sv)²/(2y). -/
theorem waiting_lots_eq_constant_add_square_term (r t Sv y : ℝ) (hr : 0 < r) (ht : 0 < t) (hSv : 0 < Sv) (hy : 0 < y)
    (hne : 1 - r * t / (r * t * (1 + y)) ≠ 0) :
    (r * t * (1 + y) - 1) / 2 + r * t * (1 + y) * Sv / 2 * (r * t / (r * t * (1 + y))) ^ 2 / (1 - r * t / (r * t * (1 + y))) = r * t * (1 / 2 + √Sv) - 1 / 2 + r * t * (y - √Sv) ^ 2 / (2 * y) := by
  grind

/-- The mean number of waiting lots divided by the arrival rate of lots equals the mean waiting time of a lot. -/
theorem waiting_lots_div_rate_eq_waiting_time (r t Sv k Ls Ws : ℝ) (hr : 0 < r) (ht : 0 < t) (hSv : 0 < Sv) (hk : 0 < k)
    (hne : 1 - r * t / k ≠ 0) (hne1 : 2 * (k - r * t) ≠ 0)
    (eLs : Ls = (k - 1) / 2 + k * Sv / 2 * (r * t / k) ^ 2 / (1 - r * t / k))
    (eWs : Ws = (k - 1) / (2 * r) + Sv * r * t ^ 2 / (2 * (k - r * t))) :
    Ls / r = Ws := by
  subst eWs eLs
  field_simp

/-- When the batch size is raised from k to k + 1, the mean waiting time of a lot changes by (1 − Sv·r²·t²/((k − r·t)(k + 1 − r·t)))/(2r). -/
theorem waiting_time_change_for_one_more_lot (r t Sv k Ws : ℝ) (hr : 0 < r) (ht : 0 < t) (hSv : 0 < Sv) (hk : 0 < k)
    (hne : 2 * (k - r * t) ≠ 0) (hne1 : 2 * (k + 1 - r * t) ≠ 0)
    (hne2 : (k - r * t) * (k + 1 - r * t) ≠ 0)
    (eWs : Ws = (k - 1) / (2 * r) + Sv * r * t ^ 2 / (2 * (k - r * t))) :
    (k + 1 - 1) / (2 * r) + Sv * r * t ^ 2 / (2 * (k + 1 - r * t)) - Ws = (1 - Sv * r ^ 2 * t ^ 2 / ((k - r * t) * (k + 1 - r * t))) / (2 * r) := by
  subst eWs
  grind

/-- If the batch size is set with f²·Sv in place of Sv, the mean waiting time of a lot exceeds its value at the batch size r·t·(1 + √Sv) by t·√Sv·(f − 1)²/(2f). -/
theorem excess_waiting_time_for_misjudged_variation (r t Sv f : ℝ) (hr : 0 < r) (ht : 0 < t) (hSv : 0 < Sv) (hf : 0 < f)
    (hne : 2 * (r * t * (1 + f * √Sv) - r * t) ≠ 0)
    (hne1 : 2 * (r * t * (1 + √Sv) - r * t) ≠ 0) :
    (r * t * (1 + f * √Sv) - 1) / (2 * r) + Sv * r * t ^ 2 / (2 * (r * t * (1 + f * √Sv) - r * t)) - ((r * t * (1 + √Sv) - 1) / (2 * r) + Sv * r * t ^ 2 / (2 * (r * t * (1 + √Sv) - r * t))) = t * √Sv * (f - 1) ^ 2 / (2 * f) := by
  grind

end BatchSizeAndWaitingTimeAt
